import Mathlib

/-!
# Two identities for steady dissolution at a DNQ–novolac resist line edge

Base penetrates a layer of constant thickness d in a diazonaphthoquinone (DNQ)–novolac resist, where residual DNQ undergoes azo coupling with first-order rate constant k. Material dissolves after a residence time τ. Its coupled fraction, 1 − exp(−kτ), is assumed to lower the logarithm of the dissolution rate R linearly: R = R₀·exp[−b(1 − exp(−kτ))], where R₀ is the rate without coupling and b > 0 is the coupling strength. In a steady state τ = d/R, and x = kτ = kd/R > 0 is the dimensionless residence time.

The logarithmic rate reduction is L = ln(R₀/R) = b(1 − exp(−x)). The feedback gain is g = −d(ln R)/d(ln τ) = b·x·exp(−x). The function h(x) = x/(exp(x) − 1) is the derivative of ln(1 − exp(−x)) with respect to ln x. The theorems write out g, L and h in terms of b and x.
-/

open Real

namespace TwoIdentitiesForSteadyDissolutionAt

/-- At dimensionless residence time x = 1, the feedback gain g = b·x·exp(−x) has the value b/e. -/
theorem feedback_gain_at_one_eq_strength_div_e (b : ℝ) (hb : 0 < b) :
    b * 1 * exp (-1) = b / exp 1 := by
  simp only [Real.exp_add, Real.exp_sub, Real.exp_neg]
  field_simp

/-- The logarithmic rate reduction L = b(1 − exp(−x)) multiplied by h(x) = x/(exp(x) − 1) equals the feedback gain g = b·x·exp(−x). -/
theorem log_rate_reduction_mul_h_eq_feedback_gain (x b : ℝ) (hx : 0 < x) (hb : 0 < b) (hne : exp x - 1 ≠ 0) :
    b * (1 - exp (-x)) * x / (exp x - 1) = b * x * exp (-x) := by
  simp only [Real.exp_add, Real.exp_sub, Real.exp_neg]
  field_simp

end TwoIdentitiesForSteadyDissolutionAt
